import Mathlib

/-!
# Harmonic oscillator action and the cubic correction to the propagator

A particle of mass m moves in the potential mω²x²/2 + gx³. Positions are measured in units of ℓ = √(ħ/(mω)), and ε = gℓ³/(ħω). A path runs from qa to qb in time T; u = ωt, th = ωT and z = tan(th/2). The classical harmonic path is q(u) = [qa sin(th − u) + qb sin u]/sin th, and sig is its harmonic action in units of ħ.

For 0 < th < π, the propagator to first order in ε is the harmonic one times 1 + A + iΦ. The relative modulus change A = εz²(qa + qb) and the phase change Φ = −(ε/6)z(qa + qb)[3(qa² + qb²) + z²(qa + qb)²] are taken as premises. The symbols amp11 and phi11 denote A/ε and Φ/ε at qa = qb = 1.
-/

open Real

namespace HarmonicOscillatorActionAndTheCubic

/-- For th > 0 and sin th ≠ 0, the boundary term [qb q′(th) − qa q′(0)]/2 of the classical harmonic path, with q′ = dq/du, equals sig = [(qa² + qb²) cos th − 2 qa qb]/(2 sin th). -/
theorem boundary_term_eq_harmonic_action (th qa qb sig : ℝ) (hth : 0 < th) (hne : 2 * sin th ≠ 0) (hne1 : sin th ≠ 0)
    (esig : sig = ((qa ^ 2 + qb ^ 2) * cos th - 2 * qa * qb) / (2 * sin th)) :
    (qb * deriv (fun u ↦ (qa * sin (th - u) + qb * sin u) / sin th) th - qa * deriv (fun u ↦ (qa * sin (th - u) + qb * sin u) / sin th) 0) / 2 = sig := by
  subst esig
  have hder1 : HasDerivAt (fun u ↦ (qa * sin (th - u) + qb * sin u) / sin th) _ th :=
    ((((hasDerivAt_id' _).const_sub th).sin.const_mul qa).fun_add ((hasDerivAt_id' _).sin.const_mul qb)).div_const (sin th)
  have hder2 : HasDerivAt (fun u ↦ (qa * sin (th - u) + qb * sin u) / sin th) _ 0 :=
    ((((hasDerivAt_id' _).const_sub th).sin.const_mul qa).fun_add ((hasDerivAt_id' _).sin.const_mul qb)).div_const (sin th)
  rw [hder1.deriv, hder2.deriv]
  simp
  ring

/-- With both end points at x = ℓ, the coefficient of ε in the relative change of the propagator's modulus reduces to 2z². -/
theorem modulus_correction_at_unit_end_points (th amp11 z : ℝ) (hth : 0 < th) (eamp11 : amp11 = (tan (th / 2)) ^ 2 * (1 + 1))
    (ez : z = tan (th / 2)) :
    amp11 = 2 * z ^ 2 := by
  subst ez eamp11
  ring

/-- With both end points at x = ℓ, the coefficient of ε in the change of the propagator's phase reduces to −(2z + 4z³/3). -/
theorem phase_correction_at_unit_end_points (th phi11 z : ℝ) (hth : 0 < th)
    (ephi11 : phi11 = (-tan (th / 2)) * (1 + 1) * (3 * (1 ^ 2 + 1 ^ 2) + (tan (th / 2)) ^ 2 * (1 + 1) ^ 2) / 6)
    (ez : z = tan (th / 2)) :
    phi11 = -(2 * z + 4 * z ^ 3 / 3) := by
  subst ez ephi11
  ring

end HarmonicOscillatorActionAndTheCubic
